import Mathlib

/-!
# Axial potential and barrier onset in a static-induction transistor slot

The slot of a static-induction transistor is a charge-free rectangle of uniform permittivity, with gate spacing Ws and gate depth a. The potential φ obeys the two-dimensional Laplace equation and equals 0 at the source, V_D ≥ 0 at the drain and −V_G < 0 on the gates. Put Gs = (V_D + V_G)/V_G and b = Gs·exp(−πa/Ws); x is π/Ws times the distance from the source.

The following expressions are taken as given. For a ≫ Ws, keeping only the fundamental source and drain modes gives (φ + V_G)/V_G = (4/π)[exp(−x) + 2b·sinh x] on the axis. A conformal map with elliptic modulus ks sends the imaginary half-line iv, v > 0, onto the axis, where φ = (2V_G/π)[Gs·arctan(ks·v) − arctan v]. The electron barrier vanishes at the onset value Gs = G₀, with G₀ ≈ exp(πa/Ws)/4 for a ≫ Ws.
-/

open Real

namespace AxialPotentialAndBarrierOnsetIn

/-- The bracket exp(−x) + 2b·sinh x of the fundamental-mode axial potential equals a decaying exponential with coefficient 1 − b plus a growing exponential with coefficient b. -/
theorem fundamental_mode_potential_as_two_exponentials (x b : ℝ) (hx : 0 < x) (hb : 0 < b) :
    exp (-x) + 2 * b * sinh x = (1 - b) * exp (-x) + b * exp x := by
  simp only [Real.sinh_eq, Real.cosh_eq, Real.tanh_eq_sinh_div_cosh]
  field_simp
  ring

/-- The derivative of the axial potential, in units of 2V_G/π, with respect to the conformal coordinate v is [ks(Gs − ks)v² − (1 − Gs·ks)] / [(1 + v²)(1 + ks²v²)]. -/
theorem axial_potential_derivative_in_conformal_coordinate (v Gs ks : ℝ) (hv : 0 < v) (hGs : 0 < Gs) (hks : 0 < ks) :
    deriv (fun v ↦ Gs * arctan (ks * v) - arctan v) v = (ks * (Gs - ks) * v ^ 2 - (1 - Gs * ks)) / ((1 + v ^ 2) * (1 + ks ^ 2 * v ^ 2)) := by
  have hder : HasDerivAt (fun v ↦ Gs * arctan (ks * v) - arctan v) _ v :=
    (((hasDerivAt_id' _).const_mul ks).arctan.const_mul Gs).fun_sub (hasDerivAt_id' _).arctan
  rw [hder.deriv]
  field_simp
  ring

/-- At fixed gate depth a, the long-slot onset value G₀ = exp(πa/Ws)/4 has the logarithmic derivative d ln G₀ / d ln Ws = −πa/Ws with respect to the gate spacing. -/
theorem long_slot_onset_log_derivative_in_gate_spacing (a Ws : ℝ) (ha : 0 < a) (hWs : 0 < Ws) :
    Ws * deriv (fun Ws ↦ log (exp (π * a / Ws) / 4)) Ws = (-π) * a / Ws := by
  have hder : HasDerivAt (fun Ws ↦ log (exp (π * a / Ws) / 4)) _ Ws :=
    (((hasDerivAt_const _ (π * a)).fun_div (hasDerivAt_id' _) (by positivity)).exp.div_const 4).log (by positivity)
  rw [hder.deriv]
  field_simp
  ring

end AxialPotentialAndBarrierOnsetIn
